import Mathlib

/-!
# The Coulomb pseudopotential in the two-square-well BCS model

In the two-square-well BCS model, a band from −E_F to E_F has constant density of states N₀ per spin. A Coulomb repulsion V_c acts throughout the band, and a phonon-mediated attraction acts only within the Debye energy ħω_D < E_F of the Fermi level.

The symbol m is the dimensionless repulsion μ = N₀V_c. The symbol z2 is Z₂, the integral of tanh(ξ/2k_BT)/ξ over electron energies ξ from ħω_D to E_F. Eliminating the outer region's gap from the linearised gap equation leaves the Coulomb terms −μ + μ²Z₂/(1 + μZ₂). For k_BT ≪ ħω_D, Z₂ is approximately L = ln(E_F/ħω_D), written Ls, and the Coulomb pseudopotential is μ* = μ/(1 + μL). The variable u is a change in ln ω_D at fixed μ and E_F, as in isotope substitution; it turns L into L − u.
-/

open Real

namespace TheCoulombPseudopotentialInTheTwo

/-- For μ > 0 and Z₂ > 0, the direct Coulomb term −μ and the outer-region term μ²Z₂/(1 + μZ₂) add up to −μ/(1 + μZ₂). -/
theorem coulomb_terms_combine_into_reduced_repulsion (m z2 : ℝ) (hm : 0 < m) (hz2 : 0 < z2) :
    (-m) + m ^ 2 * z2 / (1 + m * z2) = (-m) / (1 + m * z2) := by
  field_simp
  ring

/-- For μ > 0 and L > 0, the derivative of μ/(1 + μ(L − u)) with respect to u at u = 0 is (μ/(1 + μL))². That is, dμ*/d ln ω_D = (μ*)² at fixed μ and E_F. -/
theorem pseudopotential_deriv_log_debye_frequency_eq_square (m Ls : ℝ) (hm : 0 < m) (hLs : 0 < Ls) (hne : 1 + m * (Ls - 0) ≠ 0) :
    deriv (fun u ↦ m / (1 + m * (Ls - u))) 0 = (m / (1 + m * Ls)) ^ 2 := by
  have hder : HasDerivAt (fun u ↦ m / (1 + m * (Ls - u))) _ 0 :=
    (hasDerivAt_const _ m).fun_div ((((hasDerivAt_id' _).const_sub Ls).const_mul m).const_add 1) (by positivity)
  rw [hder.deriv]
  field_simp
  ring

end TheCoulombPseudopotentialInTheTwo
